import Mathlib

/-!
# Escape of an electron–cation pair: Coulomb slope and the effect of a finite contact distance

An isolated electron and singly charged cation diffuse in their mutual Coulomb attraction in an unbounded isotropic medium, with no external field or competing reaction. Their diffusion coefficients are constant and obey the Einstein relation.

In the theorems, r is their separation (the starting separation in escape probabilities), and a is the contact distance at which the pair is lost. The symbol g is the Onsager length e²/(4πε₀ε_r kT), with e the elementary charge, ε_r the relative permittivity and kT the thermal energy. The potential energy in units of kT is −g/r.

For r > a, the escape probability is pa = (exp(−g/r) − exp(−g/a))/(1 − exp(−g/a)). This solution of the diffusion problem is taken as given. Its limit a → 0, exp(−g/r), is the escape probability for a point contact.
-/

open Real

namespace EscapeOfAnElectronCationPair

/-- For positive r and g, the Coulomb energy in units of kT, −g/r, has the derivative g/r² with respect to the separation r. -/
theorem coulomb_energy_slope (r g : ℝ) (hr : 0 < r) (hg : 0 < g) :
    deriv (fun r ↦ (-g) / r) r = g / r ^ 2 := by
  have hder : HasDerivAt (fun r ↦ (-g) / r) _ r :=
    (hasDerivAt_const _ (-g)).fun_div (hasDerivAt_id' _) (by positivity)
  rw [hder.deriv]
  ring

/-- The point-contact escape probability exp(−g/r) minus the expression pa for contact distance a equals exp(−g/a)·(1 − exp(−g/r))/(1 − exp(−g/a)). -/
theorem point_contact_minus_finite_contact_escape (r a g pa : ℝ) (hr : 0 < r) (ha : 0 < a) (hg : 0 < g) (hne : 1 - exp ((-g) / a) ≠ 0)
    (epa : pa = (exp ((-g) / r) - exp ((-g) / a)) / (1 - exp ((-g) / a))) :
    exp ((-g) / r) - pa = exp ((-g) / a) * (1 - exp ((-g) / r)) / (1 - exp ((-g) / a)) := by
  subst epa
  grind

end EscapeOfAnElectronCationPair
